import Mathlib

/-!
# Kato's cusp: contact slopes of two pair wave functions and a screened Coulomb interaction

Two particles with charges q₁, q₂ and reduced mass mr are a distance r apart in a medium of relative permittivity ε; hb is ħ. Kato's cusp coefficient is γ = mr·q₁q₂/(4πε₀ε·hb²).

For an attractive pair, kap = −q₁q₂/(4πε₀ε) > 0 and gA = γ = −mr·kap/hb². The wave function considered mixes the 2s and 2p states, with bb > 0 the coefficient of z = r·t and t = cos θ. For a repulsive pair, g = γ > 0, and the wave function belongs to the harmonic trap hb²g⁴r²/(2·mr). Both wave functions are taken as given and equal 1 at contact.

Vs is a model screened interaction divided by q₁q₂/(4πε₀). Its relative permittivity passes from ei at contact to es at large separation, over the screening length ell.
-/

open Real

namespace KatoSCuspContactSlopesOf

/-- Along a ray with direction cosine t, the 2s–2p mixture (1 + gA·r/2 + bb·r·t)·exp(gA·r/2) has derivative gA + bb·t with respect to r at r = 0. -/
theorem attractive_pair_contact_slope_along_ray (bb hb mr kap t gA : ℝ) (hbb : 0 < bb) (hhb : 0 < hb) (hmr : 0 < mr) (hkap : 0 < kap)
    (egA : gA = (-mr) * kap / hb ^ 2) :
    deriv (fun r ↦ (1 + (-mr) * kap / hb ^ 2 * r / 2 + bb * r * t) * exp ((-mr) * kap / hb ^ 2 * r / 2)) 0 = gA + bb * t := by
  subst egA
  have hder : HasDerivAt (fun r ↦ (1 + (-mr) * kap / hb ^ 2 * r / 2 + bb * r * t) * exp ((-mr) * kap / hb ^ 2 * r / 2)) _ 0 :=
    (((((hasDerivAt_id' _).const_mul ((-mr) * kap / hb ^ 2)).div_const 2).const_add 1).fun_add (((hasDerivAt_id' _).const_mul bb).mul_const t)).fun_mul (((hasDerivAt_id' _).const_mul ((-mr) * kap / hb ^ 2)).div_const 2).exp
  rw [hder.deriv]
  simp
  ring

/-- The wave function (1 + g·r)·exp(−g²r²/2) of the trapped repulsive pair has derivative g, the cusp coefficient, with respect to r at r = 0. -/
theorem trapped_repulsive_pair_contact_slope (g : ℝ) (hg : 0 < g) :
    deriv (fun r ↦ (1 + g * r) * exp ((-g ^ 2) * r ^ 2 / 2)) 0 = g := by
  have hder : HasDerivAt (fun r ↦ (1 + g * r) * exp ((-g ^ 2) * r ^ 2 / 2)) _ 0 :=
    (((hasDerivAt_id' _).const_mul g).const_add 1).fun_mul ((((hasDerivAt_id' _).fun_pow 2).const_mul (-g ^ 2)).div_const 2).exp
  rw [hder.deriv]
  norm_num

/-- For r > 0, the screened interaction Vs = [1/es + (1/ei − 1/es)·exp(−r/ell)]/r equals the Coulomb term 1/(ei·r), with the permittivity at contact, minus (1/ei − 1/es)·(1 − exp(−r/ell))/r. -/
theorem screened_interaction_eq_contact_coulomb_minus_remainder (r ell es ei Vs : ℝ) (hr : 0 < r) (hell : 0 < ell) (hes : 0 < es) (hei : 0 < ei)
    (eVs : Vs = (1 / es + (1 / ei - 1 / es) * exp ((-r) / ell)) / r) :
    Vs = 1 / (ei * r) - (1 / ei - 1 / es) * (1 - exp ((-r) / ell)) / r := by
  subst eVs
  ring

end KatoSCuspContactSlopesOf
